import Mathlib

/-!
# Sensitivity of film growth under a showerhead with methane depletion

A carbon film grows from dilute methane in a plasma between a showerhead disc and a substrate disc. The state is steady, pressure and temperature are uniform, the feed is even, and the gas is mixed across the gap. Methane is consumed at a uniform first-order rate, and a fixed fraction of its carbon enters the film.

The positive parameters are the rate constant Ks, gap height Hs, total molar flow Fs, pressure ps and feed methane mole fraction ys. Fixed factors (disc area, gas constant times temperature, incorporated fraction over film carbon density) are set to 1. The theorems take as given the Damköhler number Dsym = Ks·Hs·ps/Fs, the radially uniform methane concentration nsym = ys·ps/(1 + Dsym), the growth rate Gsym = Ks·Hs·nsym and the consumed methane fraction Xsym = Dsym/(1 + Dsym). The logarithmic sensitivity to a parameter q is (q/Gsym)·∂Gsym/∂q, with the other four fixed.
-/

open Real

namespace SensitivityOfFilmGrowthUnderA

/-- The logarithmic sensitivity of the growth rate to the total molar flow equals the fraction of methane consumed, Xsym. -/
theorem growth_sensitivity_to_flow_eq_consumed_fraction (Ks Hs Fs ps ys Dsym nsym Gsym Xsym : ℝ) (hKs : 0 < Ks) (hHs : 0 < Hs) (hFs : 0 < Fs)
    (hps : 0 < ps) (hys : 0 < ys) (eDsym : Dsym = Ks * Hs * ps / Fs)
    (ensym : nsym = ys * ps / (1 + Dsym)) (eGsym : Gsym = Ks * Hs * nsym)
    (eXsym : Xsym = Dsym / (1 + Dsym)) :
    Fs * deriv (fun Fs ↦ Ks * Hs * (ys * ps / (1 + Ks * Hs * ps / Fs))) Fs / Gsym = Xsym := by
  subst eXsym eGsym ensym eDsym
  have hder : HasDerivAt (fun Fs ↦ Ks * Hs * (ys * ps / (1 + Ks * Hs * ps / Fs))) _ Fs :=
    ((hasDerivAt_const _ (ys * ps)).fun_div (((hasDerivAt_const _ (Ks * Hs * ps)).fun_div (hasDerivAt_id' _) (by positivity)).const_add 1) (by positivity)).const_mul (Ks * Hs)
  rw [hder.deriv]
  field_simp
  ring

/-- The logarithmic sensitivity of the growth rate to the rate constant equals the fraction of methane left unconsumed, 1 − Xsym. -/
theorem growth_sensitivity_to_rate_constant_eq_unconsumed_fraction (Ks Hs Fs ps ys Dsym nsym Gsym Xsym : ℝ) (hKs : 0 < Ks) (hHs : 0 < Hs) (hFs : 0 < Fs)
    (hps : 0 < ps) (hys : 0 < ys) (eDsym : Dsym = Ks * Hs * ps / Fs)
    (ensym : nsym = ys * ps / (1 + Dsym)) (eGsym : Gsym = Ks * Hs * nsym)
    (eXsym : Xsym = Dsym / (1 + Dsym)) :
    Ks * deriv (fun Ks ↦ Ks * Hs * (ys * ps / (1 + Ks * Hs * ps / Fs))) Ks / Gsym = 1 - Xsym := by
  subst eXsym eGsym ensym eDsym
  have hder : HasDerivAt (fun Ks ↦ Ks * Hs * (ys * ps / (1 + Ks * Hs * ps / Fs))) _ Ks :=
    ((hasDerivAt_id' _).mul_const Hs).fun_mul ((hasDerivAt_const _ (ys * ps)).fun_div (((((hasDerivAt_id' _).mul_const Hs).mul_const ps).div_const Fs).const_add 1) (by positivity))
  rw [hder.deriv]
  field_simp
  ring

/-- The logarithmic sensitivity of the growth rate to the gap height equals the fraction of methane left unconsumed, 1 − Xsym. -/
theorem growth_sensitivity_to_gap_eq_unconsumed_fraction (Ks Hs Fs ps ys Dsym nsym Gsym Xsym : ℝ) (hKs : 0 < Ks) (hHs : 0 < Hs) (hFs : 0 < Fs)
    (hps : 0 < ps) (hys : 0 < ys) (eDsym : Dsym = Ks * Hs * ps / Fs)
    (ensym : nsym = ys * ps / (1 + Dsym)) (eGsym : Gsym = Ks * Hs * nsym)
    (eXsym : Xsym = Dsym / (1 + Dsym)) :
    Hs * deriv (fun Hs ↦ Ks * Hs * (ys * ps / (1 + Ks * Hs * ps / Fs))) Hs / Gsym = 1 - Xsym := by
  subst eXsym eGsym ensym eDsym
  have hder : HasDerivAt (fun Hs ↦ Ks * Hs * (ys * ps / (1 + Ks * Hs * ps / Fs))) _ Hs :=
    ((hasDerivAt_id' _).const_mul Ks).fun_mul ((hasDerivAt_const _ (ys * ps)).fun_div (((((hasDerivAt_id' _).const_mul Ks).mul_const ps).div_const Fs).const_add 1) (by positivity))
  rw [hder.deriv]
  field_simp
  ring

/-- At fixed molar flow and rate constant, the logarithmic sensitivity of the growth rate to the pressure equals the fraction of methane left unconsumed, 1 − Xsym. -/
theorem growth_sensitivity_to_pressure_eq_unconsumed_fraction (Ks Hs Fs ps ys Dsym nsym Gsym Xsym : ℝ) (hKs : 0 < Ks) (hHs : 0 < Hs) (hFs : 0 < Fs)
    (hps : 0 < ps) (hys : 0 < ys) (eDsym : Dsym = Ks * Hs * ps / Fs)
    (ensym : nsym = ys * ps / (1 + Dsym)) (eGsym : Gsym = Ks * Hs * nsym)
    (eXsym : Xsym = Dsym / (1 + Dsym)) :
    ps * deriv (fun ps ↦ Ks * Hs * (ys * ps / (1 + Ks * Hs * ps / Fs))) ps / Gsym = 1 - Xsym := by
  subst eXsym eGsym ensym eDsym
  have hder : HasDerivAt (fun ps ↦ Ks * Hs * (ys * ps / (1 + Ks * Hs * ps / Fs))) _ ps :=
    (((hasDerivAt_id' _).const_mul ys).fun_div ((((hasDerivAt_id' _).const_mul (Ks * Hs)).div_const Fs).const_add 1) (by positivity)).const_mul (Ks * Hs)
  rw [hder.deriv]
  field_simp

/-- The logarithmic sensitivity of the growth rate to the methane mole fraction in the feed equals 1. -/
theorem growth_sensitivity_to_feed_fraction_eq_one (Ks Hs Fs ps ys Dsym nsym Gsym : ℝ) (hKs : 0 < Ks) (hHs : 0 < Hs) (hFs : 0 < Fs)
    (hps : 0 < ps) (hys : 0 < ys) (eDsym : Dsym = Ks * Hs * ps / Fs)
    (ensym : nsym = ys * ps / (1 + Dsym)) (eGsym : Gsym = Ks * Hs * nsym) :
    ys * deriv (fun ys ↦ Ks * Hs * (ys * ps / (1 + Ks * Hs * ps / Fs))) ys / Gsym = 1 := by
  subst eGsym ensym eDsym
  have hder : HasDerivAt (fun ys ↦ Ks * Hs * (ys * ps / (1 + Ks * Hs * ps / Fs))) _ ys :=
    (((hasDerivAt_id' _).mul_const ps).div_const (1 + Ks * Hs * ps / Fs)).const_mul (Ks * Hs)
  rw [hder.deriv]
  field_simp

end SensitivityOfFilmGrowthUnderA
